import Mathlib

/-!
# Acoustic mismatch: energy transmission across a bonded interface at normal incidence

Two homogeneous, linear, lossless elastic solids, medium 1 (x < 0) and medium 2 (x > 0), are perfectly bonded at a massless plane interface. A single wave arrives at normal incidence, polarised along an eigenpolarisation of both solids. Displacement and traction are continuous at the interface.

Here x is the coordinate along the normal, tau is time and om is angular frequency. The sound speeds for this polarisation are va in medium 1 and vb in medium 2, and rho is the mass density of medium 1. The acoustic impedances (density times sound speed) are Za = rho·va and Zb, and y is their ratio Zb/Za. For a displacement w in medium 1, the traction is s = rho·va²·∂w/∂x (tension positive), and the energy flux toward increasing x is −s·∂w/∂tau. Primes denote derivatives of a function with respect to its argument.
-/

open Real

namespace AcousticMismatchEnergyTransmissionAcrossA

/-- For the displacement f(tau − x/va) + g(tau + x/va) with f(u) = sin u and g(u) = cos 2u, the traction equals −rho·va·(f′ − g′). -/
theorem traction_of_example_counterpropagating_waves (x tau va rho : ℝ) (hva : 0 < va) (hrho : 0 < rho) :
    rho * va ^ 2 * deriv (fun x ↦ sin (tau - x / va) + cos (2 * (tau + x / va))) x = (-rho) * va * (cos (tau - x / va) + 2 * sin (2 * (tau + x / va))) := by
  have hder : HasDerivAt (fun x ↦ sin (tau - x / va) + cos (2 * (tau + x / va))) _ x :=
    (((hasDerivAt_id' _).div_const va).const_sub tau).sin.fun_add ((((hasDerivAt_id' _).div_const va).const_add tau).const_mul 2).cos
  rw [hder.deriv]
  field_simp
  ring

/-- For a sine wave incident from medium 1, with reflection coefficient (Za − Zb)/(Za + Zb) and transmission coefficient 2Za/(Za + Zb), the incident and reflected displacements add up to the transmitted displacement at x = 0 at every time. -/
theorem harmonic_displacement_continuous_at_interface (tau Za Zb va vb om : ℝ) (hZa : 0 < Za) (hZb : 0 < Zb) (hva : 0 < va) (hvb : 0 < vb)
    (hom : 0 < om) :
    sin (om * (tau - 0 / va)) + (Za - Zb) / (Za + Zb) * sin (om * (tau + 0 / va)) = 2 * Za / (Za + Zb) * sin (om * (tau - 0 / vb)) := by
  grind

/-- For the displacement f(tau − x/va) + g(tau + x/va) with f(u) = sin u and g(u) = cos 2u, the energy flux equals rho·va·(f′² − g′²), the flux carried forward by f minus that carried backward by g. -/
theorem energy_flux_of_example_waves_has_no_cross_term (x tau va rho : ℝ) (hva : 0 < va) (hrho : 0 < rho) :
    (-rho) * va ^ 2 * deriv (fun x ↦ sin (tau - x / va) + cos (2 * (tau + x / va))) x * deriv (fun tau ↦ sin (tau - x / va) + cos (2 * (tau + x / va))) tau = rho * va * ((cos (tau - x / va)) ^ 2 - 4 * (sin (2 * (tau + x / va))) ^ 2) := by
  have hder1 : HasDerivAt (fun x ↦ sin (tau - x / va) + cos (2 * (tau + x / va))) _ x :=
    (((hasDerivAt_id' _).div_const va).const_sub tau).sin.fun_add ((((hasDerivAt_id' _).div_const va).const_add tau).const_mul 2).cos
  have hder2 : HasDerivAt (fun tau ↦ sin (tau - x / va) + cos (2 * (tau + x / va))) _ tau :=
    ((hasDerivAt_id' _).sub_const (x / va)).sin.fun_add (((hasDerivAt_id' _).add_const (x / va)).const_mul 2).cos
  rw [hder1.deriv, hder2.deriv]
  field_simp
  ring

/-- For incidence from medium 1, the transmitted energy fraction, Zb/Za times the square of the displacement transmission coefficient 2Za/(Za + Zb), equals 4·Za·Zb/(Za + Zb)². -/
theorem transmitted_fraction_from_medium_one (Za Zb : ℝ) (hZa : 0 < Za) (hZb : 0 < Zb) :
    Zb / Za * (2 * Za / (Za + Zb)) ^ 2 = 4 * Za * Zb / (Za + Zb) ^ 2 := by
  field_simp
  ring

/-- The reflected energy fraction ((Za − Zb)/(Za + Zb))² and the transmitted energy fraction 4·Za·Zb/(Za + Zb)² add up to one. -/
theorem reflected_and_transmitted_fractions_sum_to_one (Za Zb : ℝ) (hZa : 0 < Za) (hZb : 0 < Zb) :
    ((Za - Zb) / (Za + Zb)) ^ 2 + 4 * Za * Zb / (Za + Zb) ^ 2 = 1 := by
  field_simp
  ring

/-- For incidence from medium 2, the transmitted energy fraction, Za/Zb times the square of the displacement transmission coefficient 2Zb/(Za + Zb), also equals 4·Za·Zb/(Za + Zb)². -/
theorem transmitted_fraction_from_medium_two (Za Zb : ℝ) (hZa : 0 < Za) (hZb : 0 < Zb) :
    Za / Zb * (2 * Zb / (Za + Zb)) ^ 2 = 4 * Za * Zb / (Za + Zb) ^ 2 := by
  field_simp
  ring

/-- With Zb = y·Za, the transmitted energy fraction equals 4y/(1 + y)², a function of the impedance ratio alone. -/
theorem transmitted_fraction_in_terms_of_impedance_ratio (Za y : ℝ) (hZa : 0 < Za) (hy : 0 < y) :
    4 * Za * (y * Za) / (Za + y * Za) ^ 2 = 4 * y / (1 + y) ^ 2 := by
  field_simp

/-- For y > 0, the derivative of the transmitted energy fraction 4y/(1 + y)² with respect to the impedance ratio y is 4(1 − y)/(1 + y)³. -/
theorem derivative_of_transmitted_fraction_in_impedance_ratio (y : ℝ) (hy : 0 < y) :
    deriv (fun y ↦ 4 * y / (1 + y) ^ 2) y = 4 * (1 - y) / (1 + y) ^ 3 := by
  have hder : HasDerivAt (fun y ↦ 4 * y / (1 + y) ^ 2) _ y :=
    ((hasDerivAt_id' _).const_mul 4).fun_div (((hasDerivAt_id' _).const_add 1).fun_pow 2) (by positivity)
  rw [hder.deriv]
  field_simp
  ring

end AcousticMismatchEnergyTransmissionAcrossA
